import Mathlib

/-!
# Acid generation and base quenching in an electron-beam resist

A uniform chemically amplified resist holds a photoacid generator (initial concentration Gs) and a base quencher. An electron dose Es (charge per area) generates the acid concentration Gs·(1−exp(−Cs·Es)), where Cs is the conversion cross-section per elementary charge.

Acid and base neutralise one-to-one and irreversibly, at the rate ks times the product of their concentrations. During the bake after exposure, no acid is generated and ks is constant; ts is the time since the bake began. The concentration r of the scarcer partner starts at rs. The other exceeds it by the constant ds, the absolute difference between the free acid and base concentrations.

For fast neutralisation and an initial base-to-generator ratio 0<f<1, free acid appears at the threshold dose −ln(1−f)/Cs. Its relative excess over the linear estimate f/Cs is below f/(2(1−f)); x is a tolerance for this excess.
-/

open Real

namespace AcidGenerationAndBaseQuenchingIn

/-- The derivative of the generated acid A = Gs·(1 − exp(−Cs·Es)) with respect to the dose Es equals Cs times the remaining generator concentration Gs − A. -/
theorem acid_yield_rate_proportional_to_remaining_generator (Gs Cs Es : ℝ) (hGs : 0 < Gs) (hCs : 0 < Cs) (hEs : 0 < Es) :
    deriv (fun Es ↦ Gs * (1 - exp ((-Cs) * Es))) Es = Cs * (Gs - Gs * (1 - exp ((-Cs) * Es))) := by
  have hder : HasDerivAt (fun Es ↦ Gs * (1 - exp ((-Cs) * Es))) _ Es :=
    (((hasDerivAt_id' _).const_mul (-Cs)).exp.const_sub 1).const_mul Gs
  rw [hder.deriv]
  ring

/-- For ds > 0, the reciprocal concentration of the scarcer partner, w = ((rs + ds)·exp(ks·ds·ts) − rs)/(rs·ds), satisfies the linear equation dw/dts = ks·(1 + ds·w). -/
theorem reciprocal_residue_solves_linear_rate_equation (ks ts rs ds : ℝ) (hks : 0 < ks) (hts : 0 < ts) (hrs : 0 < rs) (hds : 0 < ds) :
    deriv (fun ts ↦ ((rs + ds) * exp (ks * ds * ts) - rs) / (rs * ds)) ts = ks * (1 + ds * ((rs + ds) * exp (ks * ds * ts) - rs) / (rs * ds)) := by
  have hder : HasDerivAt (fun ts ↦ ((rs + ds) * exp (ks * ds * ts) - rs) / (rs * ds)) _ ts :=
    ((((hasDerivAt_id' _).const_mul (ks * ds)).exp.const_mul (rs + ds)).sub_const rs).div_const (rs * ds)
  rw [hder.deriv]
  field_simp
  ring

/-- With one partner in excess by ds > 0, the concentration r = rs·ds/((rs + ds)·exp(ks·ds·ts) − rs) satisfies the neutralisation equation dr/dts = −ks·r·(r + ds), where its denominator is nonzero. -/
theorem unbalanced_residue_solves_neutralisation_equation (ks ts rs ds : ℝ) (hks : 0 < ks) (hts : 0 < ts) (hrs : 0 < rs) (hds : 0 < ds)
    (hne : (rs + ds) * exp (ks * ds * ts) - rs ≠ 0) :
    deriv (fun ts ↦ rs * ds / ((rs + ds) * exp (ks * ds * ts) - rs)) ts = (-ks) * (rs * ds / ((rs + ds) * exp (ks * ds * ts) - rs)) * (rs * ds / ((rs + ds) * exp (ks * ds * ts) - rs) + ds) := by
  have hder : HasDerivAt (fun ts ↦ rs * ds / ((rs + ds) * exp (ks * ds * ts) - rs)) _ ts :=
    (hasDerivAt_const _ (rs * ds)).fun_div ((((hasDerivAt_id' _).const_mul (ks * ds)).exp.const_mul (rs + ds)).sub_const rs) hne
  rw [hder.deriv]
  grind

/-- The concentration r = rs/(1 + ks·rs·ts) satisfies dr/dts = −ks·r², the neutralisation equation for equal amounts of acid and base. -/
theorem balanced_residue_solves_neutralisation_equation (ks ts rs : ℝ) (hks : 0 < ks) (hts : 0 < ts) (hrs : 0 < rs) :
    deriv (fun ts ↦ rs / (1 + ks * rs * ts)) ts = (-ks) * (rs / (1 + ks * rs * ts)) ^ 2 := by
  have hder : HasDerivAt (fun ts ↦ rs / (1 + ks * rs * ts)) _ ts :=
    (hasDerivAt_const _ rs).fun_div (((hasDerivAt_id' _).const_mul (ks * rs)).const_add 1) (by positivity)
  rw [hder.deriv]
  field_simp
  ring

/-- At the base-to-generator ratio f = 2x/(1 + 2x), the expression f/(2(1 − f)), which bounds the relative excess of the threshold over its linear estimate, equals the tolerance x. -/
theorem error_bound_equals_tolerance_at_given_loading (x : ℝ) (hx : 0 < x) (hne : 2 * (1 - 2 * x / (1 + 2 * x)) ≠ 0) :
    2 * x / (1 + 2 * x) / (2 * (1 - 2 * x / (1 + 2 * x))) = x := by
  field_simp
  ring

end AcidGenerationAndBaseQuenchingIn
